import Mathlib

/-!
# Ensemble Kohn–Sham gap and weight derivative in a Coulomb model of Li⁺

Two electrons at nuclear charge Zs (3 for Li⁺; atomic units) form an ensemble of the singlets 1s² and 1s2s with weights 1−w and w. Their energies are assumed to be −Zs²+p0·Zs+q0 and −(5/8)Zs²+p1·Zs+q1. The ensemble energy is E = −aa·Zs²+bb·Zs+cc, where aa = 1−3w/8, bb is the weighted mean of p0 and p1, and cc that of q0 and q1. Without repulsion, bb and cc vanish.

The model's only density variable is uu = ∫n/r d³r, with n the ensemble density. The Kohn–Sham potential is restricted to −ζ/r, giving the 1s–2s orbital gap 3ζ²/8. This gap is x (taken at w=0 when y also appears), y is the gap at w=1/2, and tt is the true excitation energy. The weight derivative is ∂/∂w of the Hartree-exchange-correlation energy at fixed uu. All variables are taken positive.
-/

open Real

namespace EnsembleKohnShamGapAndWeight

/-- The weighted mean of the two level energies is a quadratic in Zs with coefficients −(1 − 3w/8), p0 + w(p1 − p0) and q0 + w(q1 − q0). -/
theorem ensemble_energy_quadratic_in_nuclear_charge (w Zs p0 p1 q0 q1 : ℝ) (hw : 0 < w) (hZs : 0 < Zs) (hp0 : 0 < p0) (hp1 : 0 < p1)
    (hq0 : 0 < q0) (hq1 : 0 < q1) :
    (1 - w) * ((-Zs ^ 2) + p0 * Zs + q0) + w * ((-5) * Zs ^ 2 / 8 + p1 * Zs + q1) = (-(1 - 3 * w / 8)) * Zs ^ 2 + (p0 + w * (p1 - p0)) * Zs + q0 + w * (q1 - q0) := by
  ring

/-- At the nuclear charge Zs = (uu + bb)/(2aa), the Hellmann–Feynman value −∂E/∂Zs equals uu. -/
theorem hellmann_feynman_value_at_conjugate_charge (uu aa bb cc : ℝ) (huu : 0 < uu) (haa : 0 < aa) (hbb : 0 < bb) (hcc : 0 < cc) :
    -deriv (fun Zs ↦ (-aa) * Zs ^ 2 + bb * Zs + cc) ((uu + bb) / (2 * aa)) = uu := by
  have hder : HasDerivAt (fun Zs ↦ (-aa) * Zs ^ 2 + bb * Zs + cc) _ ((uu + bb) / (2 * aa)) :=
    ((((hasDerivAt_id' _).fun_pow 2).const_mul (-aa)).fun_add ((hasDerivAt_id' _).const_mul bb)).add_const cc
  rw [hder.deriv]
  grind

/-- At Zs = (uu + bb)/(2aa), the quantity E + Zs·uu equals (uu + bb)²/(4aa) + cc, the model's interacting functional. -/
theorem legendre_transform_value_at_conjugate_charge (uu aa bb cc : ℝ) (huu : 0 < uu) (haa : 0 < aa) (hbb : 0 < bb) (hcc : 0 < cc) :
    (-aa) * ((uu + bb) / (2 * aa)) ^ 2 + bb * ((uu + bb) / (2 * aa)) + cc + (uu + bb) / (2 * aa) * uu = (uu + bb) ^ 2 / (4 * aa) + cc := by
  field_simp
  ring

/-- The Hartree-exchange-correlation energy, the interacting functional (uu + bb)²/(4aa) + cc minus the noninteracting one uu²/(4aa), equals bb(2uu + bb)/(4aa) + cc. -/
theorem hxc_energy_closed_form (uu aa bb cc : ℝ) (huu : 0 < uu) (haa : 0 < aa) (hbb : 0 < bb) (hcc : 0 < cc) :
    (uu + bb) ^ 2 / (4 * aa) + cc - uu ^ 2 / (4 * aa) = bb * (2 * uu + bb) / (4 * aa) + cc := by
  ring

/-- The Kohn–Sham charge ζ, which is Zs minus the derivative of the Hartree-exchange-correlation energy with respect to uu, equals Zs − bb/(2aa). -/
theorem kohn_sham_charge_closed_form (uu Zs aa bb cc : ℝ) (huu : 0 < uu) (hZs : 0 < Zs) (haa : 0 < aa) (hbb : 0 < bb)
    (hcc : 0 < cc) :
    Zs - deriv (fun uu ↦ bb * (2 * uu + bb) / (4 * aa) + cc) uu = Zs - bb / (2 * aa) := by
  have hder : HasDerivAt (fun uu ↦ bb * (2 * uu + bb) / (4 * aa) + cc) _ uu :=
    (((((hasDerivAt_id' _).const_mul 2).add_const bb).const_mul bb).div_const (4 * aa)).add_const cc
  rw [hder.deriv]
  ring

/-- The Kohn–Sham charge ζ = √(8x/3) inferred from a gap x has derivative 4/(3ζ) with respect to x. -/
theorem derivative_of_kohn_sham_charge_with_respect_to_gap (x : ℝ) (hx : 0 < x) :
    deriv (fun x ↦ √(8 * x / 3)) x = 4 / (3 * √(8 * x / 3)) := by
  have hder : HasDerivAt (fun x ↦ √(8 * x / 3)) _ x :=
    (((hasDerivAt_id' _).const_mul 8).div_const 3).sqrt (by positivity)
  rw [hder.deriv]
  ring

/-- Let Δb = (13/4)(Zs − √(8y/3)) − 4(Zs − √(8x/3)) and Δc = tt − 3Zs²/8 − Zs·Δb be the values of p1 − p0 and q1 − q0 inferred from the two gaps and the excitation energy. Then the model's expression for the weight derivative at w = 0, Zs·Δb + (3/8)(Zs² − 8x/3) + Δc, equals tt − x. -/
theorem weight_derivative_at_zero_weight_eq_excitation_energy_minus_gap (Zs x y tt : ℝ) (hZs : 0 < Zs) (hx : 0 < x) (hy : 0 < y) (htt : 0 < tt) :
    Zs * (13 * (Zs - √(8 * y / 3)) / 4 - 4 * (Zs - √(8 * x / 3))) + 3 * (Zs ^ 2 - 8 * x / 3) / 8 + (tt - 3 * Zs ^ 2 / 8 - Zs * (13 * (Zs - √(8 * y / 3)) / 4 - 4 * (Zs - √(8 * x / 3)))) = tt - x := by
  ring

end EnsembleKohnShamGapAndWeight
